import Mathlib

/-!
# Triode current of a MOS transistor under symmetric drain and source bias

An n-channel MOS transistor has its drain at +u and its source at −u, with the gate at Vg, all measured from the bulk. The drain-source voltage is then 2u, the gate-source voltage Vg + u and the source-bulk voltage −u. The premise is the triode current b·((V_GS − V_T)·V_DS − A·V_DS²/2)/(1 + V_DS/Vc), where V_T is the threshold voltage, A the bulk-charge factor, b the constant prefactor and Vc the constant voltage in the velocity-saturation denominator.

In the first theorem, t and A0 are the values of V_T and A at the given bias. In the second, both depend on the source-bulk voltage V_SB: V_T = T0 + g·(√(p + V_SB) − √p) and A = A0 + A1·V_SB. There T0 and A0 are the values at V_SB = 0, g is the body-effect coefficient, p the constant potential under the root, and A1 the slope of A.
-/

open Real

namespace TriodeCurrentOfAMosTransistor

/-- With drain-source voltage 2u and gate-source voltage Vg + u inserted, the triode current equals b·(2u·(Vg + u − t) − 2·A0·u²)/(1 + 2u/Vc). -/
theorem triode_current_at_symmetric_bias (u Vg A0 Vc b t : ℝ) (hu : 0 < u) (hVg : 0 < Vg) (hA0 : 0 < A0) (hVc : 0 < Vc)
    (hb : 0 < b) (ht : 0 < t) :
    b * ((Vg + u - t) * (2 * u) - A0 * (2 * u) ^ 2 / 2) / (1 + 2 * u / Vc) = b * (2 * u * (Vg + u - t) - 2 * A0 * u ^ 2) / (1 + 2 * u / Vc) := by
  ring

/-- The derivative of the triode current expression with respect to u, half the drain-source voltage, is 2b·(Vg − T0) at u = 0. -/
theorem deriv_triode_current_at_zero_bias (Vg T0 g p A0 A1 Vc b : ℝ) (hVg : 0 < Vg) (hT0 : 0 < T0) (hg : 0 < g) (hp : 0 < p)
    (hA0 : 0 < A0) (hA1 : 0 < A1) (hVc : 0 < Vc) (hb : 0 < b) (hne : 1 + 2 * 0 / Vc ≠ 0) :
    deriv (fun u ↦ b * (2 * u * (Vg + u - T0 - g * (√(p - u) - √p)) - 2 * (A0 - A1 * u) * u ^ 2) / (1 + 2 * u / Vc)) 0 = 2 * b * (Vg - T0) := by
  have hder : HasDerivAt (fun u ↦ b * (2 * u * (Vg + u - T0 - g * (√(p - u) - √p)) - 2 * (A0 - A1 * u) * u ^ 2) / (1 + 2 * u / Vc)) _ 0 :=
    (((((hasDerivAt_id' _).const_mul 2).fun_mul ((((hasDerivAt_id' _).const_add Vg).sub_const T0).fun_sub (((((hasDerivAt_id' _).const_sub p).sqrt (by positivity)).sub_const (√p)).const_mul g))).fun_sub (((((hasDerivAt_id' _).const_mul A1).const_sub A0).const_mul 2).fun_mul ((hasDerivAt_id' _).fun_pow 2))).const_mul b).fun_div ((((hasDerivAt_id' _).const_mul 2).div_const Vc).const_add 1) (by positivity)
  rw [hder.deriv]
  ring

end TriodeCurrentOfAMosTransistor
